import Mathlib

/-!
# Series resistance of germanium transistors with NiGe contacts

Germanium p-channel transistors with NiGe contacts have a constant series resistance r, split equally between source and drain. Voltages and currents are magnitudes: vg is gate bias, vt threshold voltage, vd drain bias, and v = vg − vt − vd/2. The current ci is assumed to obey ci = b·v·(vd − ci·r)/(1 + t0·v), with gain factor b and mobility degradation coefficient t0; b, t0 and vt are independent of gate bias. The transconductance gi is ∂ci/∂vg = ∂ci/∂v at fixed vd.

Currents i1, i2 and transconductances g1, g2 are read at two gate biases, the second higher by dv. The slope of current/√transconductance against gate bias is ss = (i2/√g2 − i1/√g1)/dv. It gives the estimates β = ss²/vd of b and θ = ss·(ss − √g2)/i2 of t0 + b·r. Finally, pp = (2·ss − √g2)/i2 − 2·ss·r/vd.
-/

open Real

namespace SeriesResistanceOfGermaniumTransistorsWith

/-- At a current i1, lowering the gate bias by the source drop i1·r/2 and the drain bias by the total drop i1·r leaves the overdrive vg − vt − vd/2 unchanged. -/
theorem equal_split_leaves_overdrive_unchanged (vd r vg vt i1 : ℝ) (hvd : 0 < vd) (hr : 0 < r) (hvg : 0 < vg) (hvt : 0 < vt)
    (hi1 : 0 < i1) :
    vg - i1 * r / 2 - vt - (vd - i1 * r) / 2 = vg - vt - vd / 2 := by
  ring

/-- The current ci = b·v·vd/(1 + (t0 + b·r)·v), in which the series resistance adds b·r to t0, satisfies the channel equation ci = b·v·(vd − ci·r)/(1 + t0·v). -/
theorem explicit_current_satisfies_channel_equation (b v vd t0 r ci : ℝ) (hb : 0 < b) (hv : 0 < v) (hvd : 0 < vd) (ht0 : 0 < t0) (hr : 0 < r)
    (eci : ci = b * v * vd / (1 + (t0 + b * r) * v)) :
    ci = b * v * (vd - ci * r) / (1 + t0 * v) := by
  subst eci
  field_simp
  ring

/-- The derivative of the current b·v·vd/(1 + (t0 + b·r)·v) with respect to v at fixed drain bias is gi = b·vd/(1 + (t0 + b·r)·v)². -/
theorem transconductance_of_explicit_current (b v vd t0 r gi : ℝ) (hb : 0 < b) (hv : 0 < v) (hvd : 0 < vd) (ht0 : 0 < t0) (hr : 0 < r)
    (egi : gi = deriv (fun v ↦ b * v * vd / (1 + (t0 + b * r) * v)) v) :
    gi = b * vd / (1 + (t0 + b * r) * v) ^ 2 := by
  subst egi
  have hder : HasDerivAt (fun v ↦ b * v * vd / (1 + (t0 + b * r) * v)) _ v :=
    (((hasDerivAt_id' _).const_mul b).mul_const vd).fun_div (((hasDerivAt_id' _).const_mul (t0 + b * r)).const_add 1) (by positivity)
  rw [hder.deriv]
  ring

/-- The derivative of the extracted combination θ − r·β with respect to the reading g1, with r, the biases and the other readings fixed, is pp·i1/(2·dv·(√g1)³). -/
theorem sensitivity_to_first_transconductance (vd r i1 g1 i2 g2 dv ss pp : ℝ) (hvd : 0 < vd) (hr : 0 < r) (hi1 : 0 < i1) (hg1 : 0 < g1)
    (hi2 : 0 < i2) (hg2 : 0 < g2) (hdv : 0 < dv) (ess : ss = (i2 / √g2 - i1 / √g1) / dv)
    (epp : pp = (2 * ss - √g2) / i2 - 2 * ss * r / vd) :
    deriv (fun g1 ↦ (i2 / √g2 - i1 / √g1) / dv * ((i2 / √g2 - i1 / √g1) / dv - √g2) / i2 - r * ((i2 / √g2 - i1 / √g1) / dv) ^ 2 / vd) g1 = pp * i1 / (2 * dv * (√g1) ^ 3) := by
  subst epp ess
  have hder : HasDerivAt (fun g1 ↦ (i2 / √g2 - i1 / √g1) / dv * ((i2 / √g2 - i1 / √g1) / dv - √g2) / i2 - r * ((i2 / √g2 - i1 / √g1) / dv) ^ 2 / vd) _ g1 :=
    ((((((hasDerivAt_const _ i1).fun_div ((hasDerivAt_id' _).sqrt (by positivity)) (by positivity)).const_sub (i2 / √g2)).div_const dv).fun_mul (((((hasDerivAt_const _ i1).fun_div ((hasDerivAt_id' _).sqrt (by positivity)) (by positivity)).const_sub (i2 / √g2)).div_const dv).sub_const (√g2))).div_const i2).fun_sub (((((((hasDerivAt_const _ i1).fun_div ((hasDerivAt_id' _).sqrt (by positivity)) (by positivity)).const_sub (i2 / √g2)).div_const dv).fun_pow 2).const_mul r).div_const vd)
  rw [hder.deriv]
  ring

/-- The derivative of the extracted combination θ − r·β with respect to the reading g2, with r, the biases and the other readings fixed, is −pp·i2/(2·dv·(√g2)³) − ss/(2·i2·√g2). -/
theorem sensitivity_to_second_transconductance (vd r i1 g1 i2 g2 dv ss pp : ℝ) (hvd : 0 < vd) (hr : 0 < r) (hi1 : 0 < i1) (hg1 : 0 < g1)
    (hi2 : 0 < i2) (hg2 : 0 < g2) (hdv : 0 < dv) (ess : ss = (i2 / √g2 - i1 / √g1) / dv)
    (epp : pp = (2 * ss - √g2) / i2 - 2 * ss * r / vd) :
    deriv (fun g2 ↦ (i2 / √g2 - i1 / √g1) / dv * ((i2 / √g2 - i1 / √g1) / dv - √g2) / i2 - r * ((i2 / √g2 - i1 / √g1) / dv) ^ 2 / vd) g2 = (-pp) * i2 / (2 * dv * (√g2) ^ 3) - ss / (2 * i2 * √g2) := by
  subst epp ess
  have hder : HasDerivAt (fun g2 ↦ (i2 / √g2 - i1 / √g1) / dv * ((i2 / √g2 - i1 / √g1) / dv - √g2) / i2 - r * ((i2 / √g2 - i1 / √g1) / dv) ^ 2 / vd) _ g2 :=
    ((((((hasDerivAt_const _ i2).fun_div ((hasDerivAt_id' _).sqrt (by positivity)) (by positivity)).sub_const (i1 / √g1)).div_const dv).fun_mul (((((hasDerivAt_const _ i2).fun_div ((hasDerivAt_id' _).sqrt (by positivity)) (by positivity)).sub_const (i1 / √g1)).div_const dv).fun_sub ((hasDerivAt_id' _).sqrt (by positivity)))).div_const i2).fun_sub (((((((hasDerivAt_const _ i2).fun_div ((hasDerivAt_id' _).sqrt (by positivity)) (by positivity)).sub_const (i1 / √g1)).div_const dv).fun_pow 2).const_mul r).div_const vd)
  rw [hder.deriv]
  ring

end SeriesResistanceOfGermaniumTransistorsWith
